import Mathlib

/-!
# Tilt boundaries in silicon: slope of the unit energy and Poisson's ratio

A symmetric [001] tilt boundary in silicon is built from units of two delimiting boundaries, A = (310) and B = (210). Each unit is assumed to keep, per length of tilt axis, the energy it has in its own boundary. The energies per area of A and B are ga and gb. The misorientation of B minus that of A is w, and x is the misorientation of the mixed boundary minus that of A, both in radians. The differentiated function of x is the units' contribution to the boundary energy per area, without the elastic energy of the strain that fits them together.

For that strain, the crystal is treated as an isotropic linear elastic medium. Its shear modulus is r, and p is Lamé's first parameter, the bulk modulus minus 2r/3.
-/

open Real

namespace TiltBoundariesInSiliconSlopeOf

/-- At boundary A, the derivative of the units' energy contribution with respect to the misorientation x is (gb − ga cos(w/2)) / (2 sin(w/2)). -/
theorem deriv_unit_energy_at_boundary_a (w ga gb : ℝ) (hw : 0 < w) (hga : 0 < ga) (hgb : 0 < gb) (hne : sin (w / 2) ≠ 0)
    (hne1 : 2 * sin (w / 2) ≠ 0) :
    deriv (fun x ↦ (ga * sin ((w - x) / 2) + gb * sin (x / 2)) / sin (w / 2)) 0 = (gb - ga * cos (w / 2)) / (2 * sin (w / 2)) := by
  have hder : HasDerivAt (fun x ↦ (ga * sin ((w - x) / 2) + gb * sin (x / 2)) / sin (w / 2)) _ 0 :=
    (((((hasDerivAt_id' _).const_sub w).div_const 2).sin.const_mul ga).fun_add (((hasDerivAt_id' _).div_const 2).sin.const_mul gb)).div_const (sin (w / 2))
  rw [hder.deriv]
  simp
  ring

/-- The expression for Poisson's ratio in terms of the bulk modulus p + 2r/3 and the shear modulus r equals p / (2(p + r)). -/
theorem poisson_ratio_from_moduli_eq_lame_form (p r : ℝ) (hp : 0 < p) (hr : 0 < r) :
    (3 * (p + 2 * r / 3) - 2 * r) / (2 * (3 * (p + 2 * r / 3) + r)) = p / (2 * (p + r)) := by
  field_simp
  ring

end TiltBoundariesInSiliconSlopeOf
